import Mathlib

/-!
# Conducting discs and two-valued thresholds in a transistor channel

A transistor channel is treated as a two-dimensional conductor at small drain bias, with current density equal to local conductance times field, the field being minus the gradient of the quasi-Fermi potential. A disc of conductance h > 0 lies in a medium of conductance g > 0 under a uniform applied field. The distance from the disc's centre, in disc radii, is r. Outside the disc the potential is −(applied field)·(disc radius)·cos θ times the radial factor r − (h − g)/((h + g)r), with θ measured from the field direction. Inside, the factor is 2gr/(g + h), so the inner field is 2g/(g + h) times the applied one.

Gate grains give the threshold voltage two values: the lower on an area fraction f, the higher on the fraction 1 − f. Their difference is d > 0.
-/

open Real

namespace ConductingDiscsAndTwoValuedThresholds

/-- At the edge of the disc, the radial factor of the outer potential equals that of the inner potential, 2g/(g + h). -/
theorem potential_continuous_at_disc_edge (g h : ℝ) (hg : 0 < g) (hh : 0 < h) :
    1 - (h - g) / (h + g) = 2 * g / (g + h) := by
  field_simp
  ring

/-- At the edge of the disc, the medium's conductance g times the radial derivative of the outer potential factor equals the disc's conductance h times the inner field ratio 2g/(g + h). The radial current density is thus the same on both sides of the edge. -/
theorem radial_current_continuous_at_disc_edge (g h : ℝ) (hg : 0 < g) (hh : 0 < h) :
    g * deriv (fun r ↦ r - (h - g) / ((h + g) * r)) 1 = h * 2 * g / (g + h) := by
  have hder : HasDerivAt (fun r ↦ r - (h - g) / ((h + g) * r)) _ 1 :=
    (hasDerivAt_id' _).fun_sub ((hasDerivAt_const _ (h - g)).fun_div ((hasDerivAt_id' _).const_mul (h + g)) (by positivity))
  rw [hder.deriv]
  field_simp
  ring

/-- The third central moment of the two-valued grain threshold is f(1 − f)(2f − 1)d³. -/
theorem third_central_moment_of_two_valued_threshold (d f : ℝ) (hd : 0 < d) (hf : 0 < f) :
    f * ((-(1 - f)) * d) ^ 3 + (1 - f) * (f * d) ^ 3 = f * (1 - f) * (2 * f - 1) * d ^ 3 := by
  ring

/-- The derivative of the conductance contrast (h − g)/(h + g) with respect to the medium's conductance g, at fixed disc conductance h, is −2h/(h + g)². -/
theorem deriv_conductance_contrast_wrt_medium (g h : ℝ) (hg : 0 < g) (hh : 0 < h) :
    deriv (fun g ↦ (h - g) / (h + g)) g = (-2) * h / (h + g) ^ 2 := by
  have hder : HasDerivAt (fun g ↦ (h - g) / (h + g)) _ g :=
    ((hasDerivAt_id' _).const_sub h).fun_div ((hasDerivAt_id' _).const_add h) (by positivity)
  rw [hder.deriv]
  ring

end ConductingDiscsAndTwoValuedThresholds
